import Mathlib

/-!
# Logarithmic advance of an etch front in a graded boron etch stop

A silicon wafer is etched into a stop layer whose boron concentration rises with depth x as C = C₁ exp(x/Ls), Ls being the grading length. The etch rate is assumed to be the constant Rs in the substrate and Rs (C₁/C)⁴ in the stop, where dx/dt = Rs exp(−4x/Ls). At a time ts after reaching x = 0, a front within the stop lies at depth (Ls/4) log(1 + 4 Rs ts/Ls); log is the natural logarithm. The characteristic time is taus = Ls/(4 Rs).

Two sites etch independently, the leading one reaching the stop a time ds (its head start) before the other. With both fronts in the stop, their depths differ by (Ls/4) log(1 + ds/(taus + ts)), where ts is the lagging site's time in the stop. Derivatives are with respect to ts, and all variables in the theorems are positive.
-/

open Real

namespace LogarithmicAdvanceOfAnEtchFront

/-- The front depth (Ls/4) log(1 + 4 Rs ts/Ls) meets the initial condition of zero depth at ts = 0. -/
theorem front_depth_zero_at_time_zero (Ls Rs : ℝ) (hLs : 0 < Ls) (hRs : 0 < Rs) :
    Ls / 4 * log (1 + 4 * Rs * 0 / Ls) = 0 := by
  norm_num

/-- For ts > 0, the time derivative of the front depth, which is the etch rate, equals Rs divided by 1 + ts/(Ls/(4 Rs)). -/
theorem etch_rate_along_logarithmic_path (Ls Rs ts : ℝ) (hLs : 0 < Ls) (hRs : 0 < Rs) (hts : 0 < ts) :
    deriv (fun ts ↦ Ls / 4 * log (1 + 4 * Rs * ts / Ls)) ts = Rs / (1 + ts / (Ls / (4 * Rs))) := by
  have hder : HasDerivAt (fun ts ↦ Ls / 4 * log (1 + 4 * Rs * ts / Ls)) _ ts :=
    (((((hasDerivAt_id' _).const_mul (4 * Rs)).div_const Ls).const_add 1).log (by positivity)).const_mul (Ls / 4)
  rw [hder.deriv]
  field_simp

/-- The depth spread between two sites with head start ds changes with the lagging site's time ts in the stop at the rate −Ls ds/[4 (taus + ts)(taus + ts + ds)]. -/
theorem time_derivative_of_depth_spread (Ls ts taus ds : ℝ) (hLs : 0 < Ls) (hts : 0 < ts) (htaus : 0 < taus) (hds : 0 < ds) :
    deriv (fun ts ↦ Ls / 4 * log (1 + ds / (taus + ts))) ts = (-Ls) * ds / (4 * (taus + ts) * (taus + ts + ds)) := by
  have hder : HasDerivAt (fun ts ↦ Ls / 4 * log (1 + ds / (taus + ts))) _ ts :=
    ((((hasDerivAt_const _ ds).fun_div ((hasDerivAt_id' _).const_add taus) (by positivity)).const_add 1).log (by positivity)).const_mul (Ls / 4)
  rw [hder.deriv]
  field_simp
  ring

end LogarithmicAdvanceOfAnEtchFront
